import Mathlib

/-!
# Watson indeterminacy: an invariant combination of rotational constants and a moment of inertia of water

An asymmetric top has the Hamiltonian H = Σ B_i J_i² + Σ T_ij J_i²J_j², with i, j = x, y, z and T_ij = T_ji. Ba, Bb, Bc denote B_x, B_y, B_z, and Ta, Tb, Tc denote T_yz, T_zx, T_xy. Transforming H with exp(iS), where S = s(J_xJ_yJ_z + J_zJ_yJ_x) and s is small and real, shifts T_yz to first order by 2s(B_z − B_y), and cyclically. These shifts are taken as given.

In a model H₂O molecule, ra is the O–H bond length, ta the full bond angle, ma the hydrogen mass, mb the oxygen mass, and kaps = 2·ma/mb. The hydrogen and oxygen coordinates xH and xO are measured from the centre of mass along the bisector x. Izs is the moment of inertia about z, the in-plane axis through the centre of mass perpendicular to the bisector.
-/

open Real

namespace WatsonIndeterminacyAnInvariantCombinationOf

/-- The combination B_x T_yz + B_y T_zx + B_z T_xy, with the weights B_x, B_y, B_z held fixed, is unchanged for every s when T_yz is shifted by 2s(B_z − B_y) and T_zx and T_xy by the cyclic counterparts. -/
theorem weighted_sum_of_quartic_constants_invariant (Ba Bb Bc s Ta Tb Tc : ℝ) :
    Ba * (Ta + 2 * s * (Bc - Bb)) + Bb * (Tb + 2 * s * (Ba - Bc)) + Bc * (Tc + 2 * s * (Bb - Ba)) = Ba * Ta + Bb * Tb + Bc * Tc := by
  ring

/-- With the hydrogens at xH = ra·cos(ta/2)·mb/(mb + 2·ma) and the oxygen at xO = −2·ma·ra·cos(ta/2)/(mb + 2·ma), the moment of inertia Izs = 2·ma·xH² + mb·xO² equals 2·ma·ra²·cos²(ta/2)/(1 + kaps). -/
theorem water_moment_of_inertia_about_z (ra ta ma mb xH xO Izs kaps : ℝ) (hra : 0 < ra) (hta : 0 < ta) (hma : 0 < ma)
    (hmb : 0 < mb) (exH : xH = ra * cos (ta / 2) * mb / (mb + 2 * ma))
    (exO : xO = (-2) * ma * ra * cos (ta / 2) / (mb + 2 * ma))
    (eIzs : Izs = 2 * ma * xH ^ 2 + mb * xO ^ 2) (ekaps : kaps = 2 * ma / mb) :
    Izs = 2 * ma * ra ^ 2 * (cos (ta / 2)) ^ 2 / (1 + kaps) := by
  subst ekaps eIzs exO exH
  field_simp

end WatsonIndeterminacyAnInvariantCombinationOf
